import Mathlib

/-!
# Shunt resistance of an integrated coil port on a silicon substrate

A port of an integrated coil couples to the silicon substrate through an oxide. The shunt branch from the port to ground is modelled as the oxide capacitance Co in series with a parallel pair, the silicon resistance r and the silicon capacitance Cs. The oxide is lossless, and magnetically induced currents in the silicon are left out. All elements are positive and independent of frequency.

At the angular frequency w, the branch has the same admittance as a resistance and a capacitance in parallel, called here the shunt resistance and the shunt capacitance. Rpf is the shunt resistance, Rpf = 1/(w²Co²r) + r(Co + Cs)²/Co². The number x is the silicon resistance divided by 1/(w(Co + Cs)).
-/

open Real

namespace ShuntResistanceOfAnIntegratedCoil

/-- If the silicon resistance is 1/(w(Co + Cs)), the shunt resistance is 2(Co + Cs)/(w Co²). -/
theorem shunt_resistance_at_matched_silicon_resistance (w Co Cs : ℝ) (hw : 0 < w) (hCo : 0 < Co) (hCs : 0 < Cs) :
    1 / (w ^ 2 * Co ^ 2 * (1 / (w * (Co + Cs)))) + 1 / (w * (Co + Cs)) * (Co + Cs) ^ 2 / Co ^ 2 = 2 * (Co + Cs) / (w * Co ^ 2) := by
  field_simp
  ring

/-- The shunt resistance is the sum of 2(Co + Cs)/(w Co²), which does not depend on the silicon resistance, and a square. -/
theorem shunt_resistance_eq_constant_add_square (w Co Cs r Rpf : ℝ) (hw : 0 < w) (hCo : 0 < Co) (hCs : 0 < Cs) (hr : 0 < r)
    (eRpf : Rpf = 1 / (w ^ 2 * Co ^ 2 * r) + r * (Co + Cs) ^ 2 / Co ^ 2) :
    Rpf = 2 * (Co + Cs) / (w * Co ^ 2) + (1 / (w * Co * √r) - √r * (Co + Cs) / Co) ^ 2 := by
  subst eRpf
  field_simp
  rw [Real.sq_sqrt (by positivity)]
  ring

/-- If the silicon resistance is x times 1/(w(Co + Cs)), the shunt resistance is (x + 1/x)/2 times 2(Co + Cs)/(w Co²). -/
theorem shunt_resistance_in_terms_of_resistance_ratio (w Co Cs x : ℝ) (hw : 0 < w) (hCo : 0 < Co) (hCs : 0 < Cs) (hx : 0 < x) :
    1 / (w ^ 2 * Co ^ 2 * (x / (w * (Co + Cs)))) + x / (w * (Co + Cs)) * (Co + Cs) ^ 2 / Co ^ 2 = (x + 1 / x) / 2 * 2 * (Co + Cs) / (w * Co ^ 2) := by
  field_simp
  ring

/-- A Thévenin source of amplitude Co/(Co + Cs) behind the capacitance Co + Cs delivers to r the same mean power as a port voltage of amplitude 1 delivers to the shunt resistance. -/
theorem thevenin_power_eq_shunt_resistance_power (w Co Cs r Rpf : ℝ) (hw : 0 < w) (hCo : 0 < Co) (hCs : 0 < Cs) (hr : 0 < r)
    (eRpf : Rpf = 1 / (w ^ 2 * Co ^ 2 * r) + r * (Co + Cs) ^ 2 / Co ^ 2) :
    (Co / (Co + Cs)) ^ 2 * r / (2 * (r ^ 2 + 1 / (w * (Co + Cs)) ^ 2)) = 1 / (2 * Rpf) := by
  subst eRpf
  field_simp
  ring

/-- If the silicon resistance is 1/(w(Co + Cs)), the shunt capacitance is the mean of Co and the series capacitance of Co and Cs. -/
theorem shunt_capacitance_at_matched_silicon_resistance (w Co Cs : ℝ) (hw : 0 < w) (hCo : 0 < Co) (hCs : 0 < Cs) :
    Co * (1 + w ^ 2 * (1 / (w * (Co + Cs))) ^ 2 * Cs * (Co + Cs)) / (1 + w ^ 2 * (1 / (w * (Co + Cs))) ^ 2 * (Co + Cs) ^ 2) = (Co + Co * Cs / (Co + Cs)) / 2 := by
  field_simp
  ring

end ShuntResistanceOfAnIntegratedCoil
